import Mathlib

/-!
# Current exponent of Si–H bond breaking by multiple vibrational excitation

A Si–H bond is modelled as a harmonic oscillator of quantum ħω at fixed lattice temperature T, with q = exp(−ħω/k_BT). The step n→n+1 has rate (n+1)w(q+s), its reverse (n+1)w(1+s). The lattice contributes wq upward and w downward. Hot carriers contribute ws in both directions, where s is the current in units of the current at which their rate equals w.

Stationary populations of neighbouring levels have the ratio r = (q+s)/(1+s). The bond breaks at a small constant rate λ from every level n ≥ N; the theorems write N as the real number nn. To first order in λ, the breaking rate is R = λr^N. The current exponent is m = s·d(ln R)/ds, in which ln λ drops out.

A wrong variant omits the carriers from the downward rate, giving the breaking rate λ(q+s)^N and the exponent Ns/(q+s).
-/

open Real

namespace CurrentExponentOfSiHBond

/-- The exponent Ns/(q+s) of the wrong variant has the derivative Nq/(q+s)² with respect to the reduced current s. -/
theorem wrong_exponent_derivative (s nn q : ℝ) (hs : 0 < s) (hnn : 0 < nn) (hq : 0 < q) :
    deriv (fun s ↦ nn * s / (q + s)) s = nn * q / (q + s) ^ 2 := by
  have hder : HasDerivAt (fun s ↦ nn * s / (q + s)) _ s :=
    ((hasDerivAt_id' _).const_mul nn).fun_div ((hasDerivAt_id' _).const_add q) (by positivity)
  rw [hder.deriv]
  ring

/-- For the population ratio r = (q+s)/(1+s), with r ≠ 1 and q ≠ 1, the expression r/(1−r) for the stationary mean level number equals (q+s)/(1−q). -/
theorem mean_level_number_closed_form (s q : ℝ) (hs : 0 < s) (hq : 0 < q) (hne : 1 - (q + s) / (1 + s) ≠ 0) (hne1 : 1 - q ≠ 0) :
    (q + s) / (1 + s) / (1 - (q + s) / (1 + s)) = (q + s) / (1 - q) := by
  grind

/-- The current exponent m equals N times the difference between the carriers' share s/(q+s) of the upward rate and their share s/(1+s) of the downward rate. -/
theorem exponent_eq_difference_of_carrier_shares (s nn q : ℝ) (hs : 0 < s) (hnn : 0 < nn) (hq : 0 < q) :
    s * deriv (fun s ↦ nn * log ((q + s) / (1 + s))) s = nn * (s / (q + s) - s / (1 + s)) := by
  have hder : HasDerivAt (fun s ↦ nn * log ((q + s) / (1 + s))) _ s :=
    ((((hasDerivAt_id' _).const_add q).fun_div ((hasDerivAt_id' _).const_add 1) (by positivity)).log (by positivity)).const_mul nn
  rw [hder.deriv]
  field_simp

/-- The current exponent m equals N(1−q)s/((q+s)(1+s)). -/
theorem exponent_eq_single_fraction (s nn q : ℝ) (hs : 0 < s) (hnn : 0 < nn) (hq : 0 < q) :
    s * deriv (fun s ↦ nn * log ((q + s) / (1 + s))) s = nn * (1 - q) * s / ((q + s) * (1 + s)) := by
  have hder : HasDerivAt (fun s ↦ nn * log ((q + s) / (1 + s))) _ s :=
    ((((hasDerivAt_id' _).const_add q).fun_div ((hasDerivAt_id' _).const_add 1) (by positivity)).log (by positivity)).const_mul nn
  rw [hder.deriv]
  field_simp
  ring

/-- The current exponent m equals N(1−q)/(1+q+s+q/s), in which the current enters only through s + q/s. -/
theorem exponent_in_terms_of_s_plus_q_div_s (s nn q : ℝ) (hs : 0 < s) (hnn : 0 < nn) (hq : 0 < q) :
    s * deriv (fun s ↦ nn * log ((q + s) / (1 + s))) s = nn * (1 - q) / (1 + q + s + q / s) := by
  have hder : HasDerivAt (fun s ↦ nn * log ((q + s) / (1 + s))) _ s :=
    ((((hasDerivAt_id' _).const_add q).fun_div ((hasDerivAt_id' _).const_add 1) (by positivity)).log (by positivity)).const_mul nn
  rw [hder.deriv]
  field_simp
  ring

/-- At s = 0, the expression N(1−q)s/((q+s)(1+s)) for the current exponent has the derivative N(1−q)/q with respect to s. -/
theorem exponent_slope_at_zero_current (nn q : ℝ) (hnn : 0 < nn) (hq : 0 < q) (hne : (q + 0) * (1 + 0) ≠ 0) :
    deriv (fun s ↦ nn * (1 - q) * s / ((q + s) * (1 + s))) 0 = nn * (1 - q) / q := by
  have hder : HasDerivAt (fun s ↦ nn * (1 - q) * s / ((q + s) * (1 + s))) _ 0 :=
    ((hasDerivAt_id' _).const_mul (nn * (1 - q))).fun_div (((hasDerivAt_id' _).const_add q).fun_mul ((hasDerivAt_id' _).const_add 1)) (by positivity)
  rw [hder.deriv]
  field_simp
  ring

/-- At the reduced current s = √q, the population ratio (q+s)/(1+s) of neighbouring levels equals √q. -/
theorem population_ratio_at_current_sqrt_q (q : ℝ) (hq : 0 < q) :
    (q + √q) / (1 + √q) = √q := by
  grind

/-- The exponent of the wrong variant exceeds the correct current exponent m by Ns/(1+s). -/
theorem wrong_exponent_minus_correct_exponent (s nn q : ℝ) (hs : 0 < s) (hnn : 0 < nn) (hq : 0 < q) :
    s * deriv (fun s ↦ nn * log (q + s)) s - s * deriv (fun s ↦ nn * log ((q + s) / (1 + s))) s = nn * s / (1 + s) := by
  have hder1 : HasDerivAt (fun s ↦ nn * log (q + s)) _ s :=
    (((hasDerivAt_id' _).const_add q).log (by positivity)).const_mul nn
  have hder2 : HasDerivAt (fun s ↦ nn * log ((q + s) / (1 + s))) _ s :=
    ((((hasDerivAt_id' _).const_add q).fun_div ((hasDerivAt_id' _).const_add 1) (by positivity)).log (by positivity)).const_mul nn
  rw [hder1.deriv, hder2.deriv]
  field_simp
  ring

/-- The derivative of ln((q+s)/(1+s)) with respect to s, divided by that of ln(q+s), equals (1−q)/(1+s). This is the ratio of the correct to the wrong exponent, with the common factor Ns cancelled. -/
theorem ratio_of_correct_to_wrong_exponent (s q : ℝ) (hs : 0 < s) (hq : 0 < q) (hne : deriv (fun s ↦ log (q + s)) s ≠ 0) :
    deriv (fun s ↦ log ((q + s) / (1 + s))) s / deriv (fun s ↦ log (q + s)) s = (1 - q) / (1 + s) := by
  have hder1 : HasDerivAt (fun s ↦ log ((q + s) / (1 + s))) _ s :=
    (((hasDerivAt_id' _).const_add q).fun_div ((hasDerivAt_id' _).const_add 1) (by positivity)).log (by positivity)
  have hder2 : HasDerivAt (fun s ↦ log (q + s)) _ s :=
    ((hasDerivAt_id' _).const_add q).log (by positivity)
  rw [hder1.deriv, hder2.deriv]
  field_simp
  ring

end CurrentExponentOfSiHBond
